import Mathlib

/-!
# Threshold transient of a charge-trap cell under Fowler–Nordheim injection

Electrons tunnel from the channel through an oxide into a nitride layer and are all captured in one plane, with no loss and no other charge in the stack. The tunnel oxide, nitride and blocking oxide have thicknesses xt, xn and xb; the plane lies sx from the blocking oxide. ep and en are the oxide and nitride permittivities, fi is the tunnel-oxide field magnitude, and qq is the magnitude of the negative stored charge per area.

For the transient, th and dg are the equivalent oxide thicknesses of the whole stack and of the part between plane and gate. The constant voltage across the stack is vd. The injected current density is a·E²·exp(−b/E) at tunnel-oxide field E, which is f0 at the start of the pulse and f at time t. ts is the characteristic time ep·th·exp(b/f0)/(a·b·dg).
-/

open Real

namespace ThresholdTransientOfAChargeTrap

/-- The voltages across the tunnel oxide, the two parts of the nitride and the blocking oxide add up to two terms. The first is the tunnel-oxide field times the equivalent oxide thickness of the stack; the second is the magnitude of the stored charge per area times the equivalent oxide thickness between charge plane and gate, divided by the oxide permittivity. -/
theorem stack_voltage_eq_field_term_add_charge_term (ep en fi qq xt xn xb sx : ℝ) (hep : 0 < ep) (hen : 0 < en) (hfi : 0 < fi) (hqq : 0 < qq)
    (hxt : 0 < xt) (hxn : 0 < xn) (hxb : 0 < xb) (hsx : 0 < sx) :
    fi * xt + ep * fi / en * (xn - sx) + (ep * fi + qq) / en * sx + (ep * fi + qq) / ep * xb = fi * (xt + xn * ep / en + xb) + qq * (xb + sx * ep / en) / ep := by
  field_simp
  ring

/-- For the closed-form threshold shift vd − th·f, with f taken as a function of time, the time t multiplied by the time derivative of the shift equals (th·f²/b)·t/(t + ts). This is the slope of the shift against ln t. -/
theorem threshold_shift_log_time_slope (a b dg ep th t f0 vd f ts : ℝ) (ha : 0 < a) (hb : 0 < b) (hdg : 0 < dg) (hep : 0 < ep)
    (hth : 0 < th) (ht : 0 < t) (hf0 : 0 < f0) (hvd : 0 < vd)
    (hne : log (exp (b / f0) + a * b * dg * t / (ep * th)) ≠ 0)
    (ef : f = b / log (exp (b / f0) + a * b * dg * t / (ep * th)))
    (ets : ts = ep * th * exp (b / f0) / (a * b * dg)) :
    t * deriv (fun t ↦ vd - th * (b / log (exp (b / f0) + a * b * dg * t / (ep * th)))) t = th * f ^ 2 / b * t / (t + ts) := by
  subst ets ef
  have hder : HasDerivAt (fun t ↦ vd - th * (b / log (exp (b / f0) + a * b * dg * t / (ep * th)))) _ t :=
    (((hasDerivAt_const _ b).fun_div (((((hasDerivAt_id' _).const_mul (a * b * dg)).div_const (ep * th)).const_add (exp (b / f0))).log (by positivity)) hne).const_mul th).const_sub vd
  rw [hder.deriv]
  field_simp
  ring

end ThresholdTransientOfAChargeTrap
